import Mathlib

/-!
# Mobile protons in a buried oxide: flux balance and centroid

A planar oxide lies between a silicon substrate at x = 0 and a top silicon film at x = t. It holds a fixed number of mobile protons, which cannot cross either interface. The temperature is uniform, and the protons' own field is neglected, so the field in the oxide is V/t. Here x is the position, t the oxide thickness, and V the potential at the substrate interface minus that at the top film, taken positive. The proton mobility is mob, and vth = kT/q is the thermal voltage, with q the elementary charge. By the Einstein relation the diffusivity is mob·vth. The proton density relative to its value at x = 0 is exp(V·x/(vth·t)). The ratio u = V/vth is the scaled potential drop. The centroid of the protons, measured from the substrate interface and divided by t, is 1/(1 − exp(−u)) − 1/u.
-/

open Real

namespace MobileProtonsInABuriedOxide

/-- For the exponential proton profile in the uniform field V/t, the drift flux equals the diffusivity times the density gradient. Drift and diffusion therefore cancel at each position x inside the oxide. -/
theorem drift_flux_eq_diffusivity_mul_density_gradient (x t mob vth V : ℝ) (hx : 0 < x) (ht : 0 < t) (hmob : 0 < mob) (hvth : 0 < vth)
    (hV : 0 < V) :
    mob * exp (V * x / (vth * t)) * V / t = mob * vth * deriv (fun x ↦ exp (V * x / (vth * t))) x := by
  have hder : HasDerivAt (fun x ↦ exp (V * x / (vth * t))) _ x :=
    (((hasDerivAt_id' _).const_mul V).div_const (vth * t)).exp
  rw [hder.deriv]
  field_simp

/-- For a positive scaled potential drop u, the distance from the proton centroid to the top film, divided by the oxide thickness, is 1/u − 1/(exp(u) − 1). -/
theorem scaled_centroid_distance_from_top_film (u : ℝ) (hu : 0 < u) (hne : 1 - exp (-u) ≠ 0) (hne1 : exp u - 1 ≠ 0) :
    1 - (1 / (1 - exp (-u)) - 1 / u) = 1 / u - 1 / (exp u - 1) := by
  simp only [Real.exp_add, Real.exp_sub, Real.exp_neg]
  field_simp
  ring

end MobileProtonsInABuriedOxide
